import Mathlib

/-!
# Active area of a suppressed copper film plated at imposed mean current

A flat copper film is plated at mean current density j. Active spots, where the suppressor has broken down, cover an area fraction x; the rest is passive. Overpotential and Cu²⁺ concentration are uniform, and both regions obey Tafel laws with the same slope. Spot boundaries move in proportion to the overpotential's excess over a breakdown value. At rest, the active and passive current densities are jₐ and jₚ, with 0 < jₚ < jₐ and jₚ ≤ j ≤ jₐ.

The symbols are Jr = j/jₐ, r = jₚ/jₐ, w = 1 − r, dl = j/jₚ − 1 (relative excess over threshold), and y, the fraction x when held fixed. The spots carry the current share f = x/Jr. For equal, non-overlapping discs at fixed number per area, the linearised relaxation time is τ = τ₀(1 + dl)/√dl, with τ₀ independent of j.
-/

open Real

namespace ActiveAreaOfASuppressedCopper

/-- The active area fraction given by the lever rule, x = (Jr − r)/(1 − r), satisfies the stationary current balance x + (1 − x)r = Jr. -/
theorem lever_rule_satisfies_current_balance (Jr r : ℝ) (hJr : 0 < Jr) (hr : 0 < r) (hne : 1 - r ≠ 0) :
    (Jr - r) / (1 - r) + (1 - (Jr - r) / (1 - r)) * r = Jr := by
  field_simp
  ring

/-- At the reduced current Jr = r(1 + dl), the lever rule gives the active area fraction r·dl/(1 − r). -/
theorem active_fraction_linear_in_excess_over_threshold (r dl : ℝ) (hr : 0 < r) (hdl : 0 < dl) (hne : 1 - r ≠ 0) :
    (r * (1 + dl) - r) / (1 - r) = r * dl / (1 - r) := by
  ring

/-- By the lever rule, the passive area fraction 1 − x equals (1 − Jr)/(1 − r). -/
theorem passive_fraction_linear_in_distance_from_saturation (Jr r : ℝ) (hJr : 0 < Jr) (hr : 0 < r) (hne : 1 - r ≠ 0) :
    1 - (Jr - r) / (1 - r) = (1 - Jr) / (1 - r) := by
  field_simp
  ring

/-- With x from the lever rule, the spots' share of the current, f = (Jr − r)/((1 − r)Jr), equals one minus the passive share (1 − x)r/Jr. -/
theorem active_current_share_eq_one_sub_passive_share (Jr r : ℝ) (hJr : 0 < Jr) (hr : 0 < r) (hne : (1 - r) * Jr ≠ 0) (hne1 : 1 - r ≠ 0) :
    (Jr - r) / ((1 - r) * Jr) = 1 - (1 - (Jr - r) / (1 - r)) * r / Jr := by
  field_simp
  ring

/-- At fixed Jr, the derivative of the active area fraction (Jr − r)/(1 − r) with respect to r is −(1 − Jr) at r = 0, the limit of strong suppression. -/
theorem active_fraction_slope_at_strong_suppression (Jr : ℝ) (hJr : 0 < Jr) :
    deriv (fun r ↦ (Jr - r) / (1 - r)) 0 = -(1 - Jr) := by
  have hder : HasDerivAt (fun r ↦ (Jr - r) / (1 - r)) _ 0 :=
    ((hasDerivAt_id' _).const_sub Jr).fun_div ((hasDerivAt_id' _).const_sub 1) (by positivity)
  rw [hder.deriv]
  ring

/-- At fixed active area fraction y, the spots' share of the current, y/(y + (1 − y)(1 − w)), has the derivative y(1 − y) with respect to w at w = 0, the limit of weak suppression. -/
theorem current_share_slope_at_weak_suppression (y : ℝ) (hy : 0 < y) (hne : y + (1 - y) * (1 - 0) ≠ 0) :
    deriv (fun w ↦ y / (y + (1 - y) * (1 - w))) 0 = y * (1 - y) := by
  have hder : HasDerivAt (fun w ↦ y / (y + (1 - y) * (1 - w))) _ 0 :=
    (hasDerivAt_const _ y).fun_div ((((hasDerivAt_id' _).const_sub 1).const_mul (1 - y)).const_add y) (by positivity)
  rw [hder.deriv]
  ring

/-- For dl > 0, the derivative of the reduced relaxation time τ/τ₀ = (1 + dl)/√dl with respect to dl is (dl − 1)/(2(√dl)³). -/
theorem relaxation_time_derivative_in_excess_current (dl : ℝ) (hdl : 0 < dl) :
    deriv (fun dl ↦ (1 + dl) / √dl) dl = (dl - 1) / (2 * (√dl) ^ 3) := by
  have hder : HasDerivAt (fun dl ↦ (1 + dl) / √dl) _ dl :=
    ((hasDerivAt_id' _).const_add 1).fun_div ((hasDerivAt_id' _).sqrt (by positivity)) (by positivity)
  rw [hder.deriv]
  field_simp
  rw [Real.sq_sqrt (by positivity)]
  ring

end ActiveAreaOfASuppressedCopper
